import Mathlib

/-!
# Uncut fraction of a polishing pad during break-in

A conditioning disc has Ns active diamonds, each moving at speed vs relative to an initially uncut pad and leaving a permanent furrow of width bs within a swept area As, all constant. After time ts the dose is lam = Ns·bs·vs·ts/As.

The following relations are taken as given. The expected never-cut fraction u obeys the area balance As·du/dts = −Ns·bs·vs·f, or −du/dlam = f, where f is the expected share of cutting that falls on never-cut pad. Fair sampling means f = u. For independent, identically distributed strokes, each covering every point with probability ps ≤ 1/2 (stroke area over As), the never-cut fraction has mean us and mean square at most (1−ps)·us² + ps·us. If the region's two halves are cut with weights 1+es and 1−es (0 < es < 1), independent strokes give u = exp(−lam)·cosh(es·lam) in the small-stroke limit.
-/

open Real

namespace UncutFractionOfAPolishingPad

/-- Subtracting the squared mean us² from the bound (1−ps)·us² + ps·us on the mean square of the never-cut fraction leaves ps·us·(1−us), the expression that bounds its variance. -/
theorem mean_square_bound_minus_squared_mean (ps us : ℝ) (hps : 0 < ps) (hus : 0 < us) :
    (1 - ps) * us ^ 2 + ps * us - us ^ 2 = ps * us * (1 - us) := by
  ring

/-- The uncut fraction u = exp(−Ns·bs·vs·ts/As) satisfies As·du/dts = −Ns·bs·vs·u, the area balance with fair sampling. -/
theorem exponential_uncut_fraction_satisfies_area_balance (bs vs ts As Ns : ℝ) (hbs : 0 < bs) (hvs : 0 < vs) (hts : 0 < ts) (hAs : 0 < As)
    (hNs : 0 < Ns) :
    As * deriv (fun ts ↦ exp ((-Ns) * bs * vs * ts / As)) ts = (-Ns) * bs * vs * exp ((-Ns) * bs * vs * ts / As) := by
  have hder : HasDerivAt (fun ts ↦ exp ((-Ns) * bs * vs * ts / As)) _ ts :=
    (((hasDerivAt_id' _).const_mul ((-Ns) * bs * vs)).div_const As).exp
  rw [hder.deriv]
  field_simp

/-- For the uncut fraction u = exp(−lam)·cosh(es·lam) of two unevenly cut halves, the decrease per unit dose, −du/dlam, equals u·(1 − es·tanh(es·lam)). -/
theorem uneven_cutting_uncut_fraction_decay_rate (lam es : ℝ) (hlam : 0 < lam) (hes : 0 < es) :
    -deriv (fun lam ↦ exp (-lam) * cosh (es * lam)) lam = exp (-lam) * cosh (es * lam) * (1 - es * tanh (es * lam)) := by
  have hder : HasDerivAt (fun lam ↦ exp (-lam) * cosh (es * lam)) _ lam :=
    (hasDerivAt_id' _).fun_neg.exp.fun_mul ((hasDerivAt_id' _).const_mul es).cosh
  rw [hder.deriv]
  simp only [Real.sinh_eq, Real.cosh_eq, Real.tanh_eq_sinh_div_cosh]
  field_simp
  ring

end UncutFractionOfAPolishingPad
